import Mathlib

/-!
# Petzval curvature from spherical surfaces to a thin lens

A centred system of spherical surfaces images a flat object at one wavelength, to second order in field height. Distances and radii are positive to the right.

At a single surface of radius r, the chief ray arrives at height y with paraxial angle of incidence inc and slope u = inc − y/r. On one side of the surface, n is the refractive index and l the axial distance from the surface to the paraxial object or image plane. The field-curvature term there is G = n(inc²/r + inc²/l + y²/(r l²) − u²/l). Paraxial refraction preserves A = n·inc, J = n(1/l − 1/r) and H = A + yJ.

For a thin lens in air, n is the index of the lens, r1 and r2 are the radii of its first and second surfaces, and φ = (n − 1)(1/r1 − 1/r2) is its power.
-/

open Real

namespace PetzvalCurvatureFromSphericalSurfacesTo

/-- The field-curvature term G at a spherical surface equals H²/(nr) + 2Ay/r² + y²J/r². -/
theorem field_curvature_term_in_refraction_invariants (r n l y inc : ℝ) (hr : 0 < r) (hn : 0 < n) (hl : 0 < l) (hy : 0 < y) (hinc : 0 < inc) :
    n * (inc ^ 2 / r + inc ^ 2 / l + y ^ 2 / (r * l ^ 2) - (inc - y / r) ^ 2 / l) = (n * inc + y * n * (1 / l - 1 / r)) ^ 2 / (n * r) + 2 * n * inc * y / r ^ 2 + y ^ 2 * n * (1 / l - 1 / r) / r ^ 2 := by
  field_simp
  ring

/-- The Petzval contributions of the two surfaces of a thin lens in air, −(n − 1)/(n r1) and −(1 − n)/(n r2), add up to −φ/n. -/
theorem thin_lens_petzval_contribution (n r1 r2 : ℝ) (hn : 0 < n) (hr1 : 0 < r1) (hr2 : 0 < r2) :
    (-(n - 1)) / (n * r1) - (1 - n) / (n * r2) = (-(n - 1)) * (1 / r1 - 1 / r2) / n := by
  ring

end PetzvalCurvatureFromSphericalSurfacesTo
